import Mathlib

/-!
# Oxygen blocking and the etch-rate peak of polysilicon in an NF₃/O₂ plasma

Fluorine atoms (density z) etch free surface sites of polysilicon, a fraction th of all sites. Oxygen atoms (density w) block free sites at the rate u·w·th, and fluorine clears blocked ones at the rate v·z·(1 − th). The etch rate is k·z·th, with a constant k.

The oxygen fraction of the feed flow is y. The fluorine density is modelled as a parabola in y with its maximum N at y = a, and g is its value at y = 0 divided by N. The ratio w/z is taken as proportional to y, so that (u/v)·(w/z) = b·y. The etch rate peaks at the oxygen fraction p = x·a, and Sx = g + (1 − g)·x² is the peak etch rate divided by k·N.
-/

open Real

namespace OxygenBlockingAndTheEtchRate

/-- With the free-site fraction th = 1/(1 + (u/v)·(w/z)), oxygen blocks sites at the same rate as fluorine clears them. -/
theorem blocking_rate_eq_clearing_rate (u v w z th : ℝ) (hu : 0 < u) (hv : 0 < v) (hw : 0 < w) (hz : 0 < z)
    (eth : th = 1 / (1 + u / v * (w / z))) :
    u * w * th = v * z * (1 - th) := by
  subst eth
  field_simp
  ring

/-- At the oxygen fraction a, where the fluorine density peaks, the logarithmic derivative of the modelled etch rate with respect to y is −b/(1 + b·a). -/
theorem log_slope_of_etch_rate_at_fluorine_peak (a b g : ℝ) (ha : 0 < a) (hb : 0 < b) (hg : 0 < g)
    (hne : (1 - (1 - g) * (1 - a / a) ^ 2) / (1 + b * a) ≠ 0) :
    deriv (fun y ↦ (1 - (1 - g) * (1 - y / a) ^ 2) / (1 + b * y)) a / ((1 - (1 - g) * (1 - a / a) ^ 2) / (1 + b * a)) = (-b) / (1 + b * a) := by
  have hder : HasDerivAt (fun y ↦ (1 - (1 - g) * (1 - y / a) ^ 2) / (1 + b * y)) _ a :=
    ((((((hasDerivAt_id' _).div_const a).const_sub 1).fun_pow 2).const_mul (1 - g)).const_sub 1).fun_div (((hasDerivAt_id' _).const_mul b).const_add 1) (by positivity)
  rw [hder.deriv]
  field_simp
  ring

/-- The logarithmic derivative of 1/(g + (1 − g)·(p/a)²), to which k is proportional at fixed peak etch rate and N, with respect to the rate-peak position p is −2·(1 − g)·x/(a·Sx) at p = x·a. -/
theorem log_sensitivity_of_rate_constant_to_rate_peak_position (a x g Sx : ℝ) (ha : 0 < a) (hx : 0 < x) (hg : 0 < g)
    (hne : g + (1 - g) * (x * a / a) ^ 2 ≠ 0) (hne1 : a * Sx ≠ 0)
    (eSx : Sx = g + (1 - g) * x ^ 2) :
    (-deriv (fun p ↦ g + (1 - g) * (p / a) ^ 2) (x * a)) / (g + (1 - g) * (x * a / a) ^ 2) = (-2) * (1 - g) * x / (a * Sx) := by
  subst eSx
  have hder : HasDerivAt (fun p ↦ g + (1 - g) * (p / a) ^ 2) _ (x * a) :=
    ((((hasDerivAt_id' _).div_const a).fun_pow 2).const_mul (1 - g)).const_add g
  rw [hder.deriv]
  field_simp
  ring

end OxygenBlockingAndTheEtchRate
